import Mathlib

/-!
# Roughness spectrum in linear film growth with deposition noise

A film grows on a square patch of side L; t is its mean thickness. Each Fourier amplitude of the surface height relaxes linearly at a constant rate b per unit thickness and receives white deposition noise of constant strength w, independent of the substrate. For pointlike units landing independently and uniformly, w is one unit's volume. The roughness spectrum is L² times the mean squared amplitude. At one lateral frequency, p0 is the substrate's spectrum and Pf the top's, taken as Pf = p0·exp(−2bt) + w(1 − exp(−2bt))/(2b).

In a two-material stack, layers A and B have rates ba, bb, noise strengths wa, wb and thicknesses da, db. Each starts from the surface below, with independent noise, and alone adds the spectrum Ga or Gb. Gab is the spectrum added by one period with A deposited first, Gba with B first.
-/

open Real

namespace RoughnessSpectrumInLinearFilmGrowth

/-- The derivative of the replication factor exp(−bt) with respect to the thickness t is −b times the factor itself. -/
theorem replication_factor_obeys_relaxation_equation (t b : ℝ) (ht : 0 < t) (hb : 0 < b) :
    deriv (fun t ↦ exp ((-b) * t)) t = (-b) * exp ((-b) * t) := by
  have hder : HasDerivAt (fun t ↦ exp ((-b) * t)) _ t :=
    ((hasDerivAt_id' _).const_mul (-b)).exp
  rw [hder.deriv]
  ring

/-- For a slice of thickness t made of units of volume w, the product of the patch area L², the squared amplitude (w/L²)² of one unit and the mean number of units L²t/w equals wt. -/
theorem deposition_noise_spectrum_eq_unit_volume_mul_thickness (t w L : ℝ) (ht : 0 < t) (hw : 0 < w) (hL : 0 < L) :
    L ^ 2 * (w / L ^ 2) ^ 2 * (L ^ 2 * t / w) = w * t := by
  field_simp

/-- The derivative of the top spectrum Pf with respect to the thickness t is w − 2b·Pf, the noise supply minus the loss by relaxation. -/
theorem top_spectrum_obeys_rate_equation (t b w p0 Pf : ℝ) (ht : 0 < t) (hb : 0 < b) (hw : 0 < w) (hp0 : 0 < p0)
    (ePf : Pf = p0 * exp ((-2) * b * t) + w * (1 - exp ((-2) * b * t)) / (2 * b)) :
    deriv (fun t ↦ p0 * exp ((-2) * b * t) + w * (1 - exp ((-2) * b * t)) / (2 * b)) t = w - 2 * b * Pf := by
  subst ePf
  have hder : HasDerivAt (fun t ↦ p0 * exp ((-2) * b * t) + w * (1 - exp ((-2) * b * t)) / (2 * b)) _ t :=
    (((hasDerivAt_id' _).const_mul ((-2) * b)).exp.const_mul p0).fun_add (((((hasDerivAt_id' _).const_mul ((-2) * b)).exp.const_sub 1).const_mul w).div_const (2 * b))
  rw [hder.deriv]
  field_simp
  ring

/-- The top spectrum minus the substrate spectrum equals the gap w/(2b) − p0 between the stationary and substrate spectra, multiplied by 1 − exp(−2bt). -/
theorem spectrum_change_eq_fraction_of_gap_to_stationary (t b w p0 Pf : ℝ) (ht : 0 < t) (hb : 0 < b) (hw : 0 < w) (hp0 : 0 < p0)
    (ePf : Pf = p0 * exp ((-2) * b * t) + w * (1 - exp ((-2) * b * t)) / (2 * b)) :
    Pf - p0 = (w / (2 * b) - p0) * (1 - exp ((-2) * b * t)) := by
  subst ePf
  ring

/-- If the substrate has the spectrum w/(2b), the top spectrum is also w/(2b) at every thickness t. -/
theorem stationary_spectrum_unchanged_by_growth (t b w : ℝ) (ht : 0 < t) (hb : 0 < b) (hw : 0 < w) :
    w / (2 * b) * exp ((-2) * b * t) + w * (1 - exp ((-2) * b * t)) / (2 * b) = w / (2 * b) := by
  ring

/-- Reversing the order of the two layers changes the spectrum added per period by Gba − Gab = (1 − exp(−2·ba·da))(1 − exp(−2·bb·db))(wa/(2·ba) − wb/(2·bb)). The last factor is the difference between the stationary spectra of the two materials. -/
theorem period_noise_change_on_reversing_layer_order (ba bb wa wb da db Ga Gb Gab Gba : ℝ) (hba : 0 < ba) (hbb : 0 < bb) (hwa : 0 < wa)
    (hwb : 0 < wb) (hda : 0 < da) (hdb : 0 < db)
    (eGa : Ga = wa * (1 - exp ((-2) * ba * da)) / (2 * ba))
    (eGb : Gb = wb * (1 - exp ((-2) * bb * db)) / (2 * bb))
    (eGab : Gab = exp ((-2) * bb * db) * Ga + Gb)
    (eGba : Gba = exp ((-2) * ba * da) * Gb + Ga) :
    Gba - Gab = (1 - exp ((-2) * ba * da)) * (1 - exp ((-2) * bb * db)) * (wa / (2 * ba) - wb / (2 * bb)) := by
  subst eGba eGab eGb eGa
  ring

end RoughnessSpectrumInLinearFilmGrowth
